import Mathlib

/-!
# Spherical silicide nuclei in a composition gradient

A spherical silicide nucleus forms in an amorphous Ti–Si layer whose Si mole fraction c varies linearly with position. The composition profile stays frozen, and there is no elastic strain. The nucleus is centred where c = c*, the composition at which the driving force is largest. The driving force, the free energy per atom of the amorphous phase minus that of the silicide at the same composition, is d − k(c − c*)²/2. Thus d is its largest value, and k is minus its second derivative with respect to c. The number of atoms per volume, equal in both phases, is rh, and s is the constant free energy per area of the interface between them. The critical gradient gcs is the largest gradient of c with position at which a spherical nucleus can be in equilibrium.
-/

open Real

namespace SphericalSilicideNucleiInAComposition

/-- The squared composition gradient that holds a spherical nucleus of radius 3s/(rh·d) in equilibrium is gcs². -/
theorem sq_equilibrium_gradient_at_critical_radius (s rh d k gcs : ℝ) (hs : 0 < s) (hrh : 0 < rh) (hd : 0 < d) (hk : 0 < k)
    (egcs : gcs = √2 / 3 * rh / s * (√d) ^ 3 / √k) :
    6 / k * (rh * d / (3 * s)) ^ 2 * (d - 2 * s * (rh * d / (3 * s)) / rh) = gcs ^ 2 := by
  subst egcs
  grind

/-- At the gradient gcs, the free energy of forming a spherical nucleus of radius 3s/(rh·d) is 27/20 of 16πs³/(3rh²d²), the nucleation barrier without a gradient. -/
theorem formation_energy_at_critical_gradient (s rh d k gcs : ℝ) (hs : 0 < s) (hrh : 0 < rh) (hd : 0 < d) (hk : 0 < k)
    (egcs : gcs = √2 / 3 * rh / s * (√d) ^ 3 / √k) :
    4 * π * s * (3 * s / (rh * d)) ^ 2 - 4 * π / 3 * rh * d * (3 * s / (rh * d)) ^ 3 + 2 * π / 15 * rh * k * gcs ^ 2 * (3 * s / (rh * d)) ^ 5 = 27 / 20 * 16 * π * s ^ 3 / (3 * rh ^ 2 * d ^ 2) := by
  subst egcs
  grind

/-- The squared composition gradient at which a spherical nucleus of radius 9s/(2rh·d) has zero free energy of formation is 20/27 of gcs². -/
theorem sq_gradient_for_zero_formation_energy (s rh d k gcs : ℝ) (hs : 0 < s) (hrh : 0 < rh) (hd : 0 < d) (hk : 0 < k)
    (egcs : gcs = √2 / 3 * rh / s * (√d) ^ 3 / √k) :
    10 / k * (d * (2 * rh * d / (9 * s)) ^ 2 - 3 * s * (2 * rh * d / (9 * s)) ^ 3 / rh) = 20 / 27 * gcs ^ 2 := by
  subst egcs
  grind

end SphericalSilicideNucleiInAComposition
